import Mathlib

/-!
# Bond-order conservation for an atom adsorbed in a fourfold hollow

An atom is bound to neighbouring metal atoms of a rigid surface. Each pair at distance r has the Morse energy V(r) = q·[exp(−2(r − p)/w) − 2·exp(−(r − p)/w)], with the same well depth q, equilibrium distance p and decay length w. With the bond order x = exp(−(r − p)/w), a pair contributes q·(2x − x²) to the binding energy, which is minus the sum of the pair energies. The bond orders of the adsorbed atom are assumed to add up to one.

x1, x2, x3, x4 are the bond orders to the four top-layer atoms of a fourfold hollow. When the atom beneath the hollow is counted as a fifth neighbour, y is its bond order, each top-layer bond has order (1 − y)/4, and gy is the total binding energy divided by q.
-/

open Real

namespace BondOrderConservationForAnAtom

/-- At the equilibrium distance p, the Morse energy of a pair equals −q. -/
theorem morse_energy_at_equilibrium_distance (q p w : ℝ) (hq : 0 < q) (hp : 0 < p) (hw : 0 < w) :
    q * (exp ((-2) * (p - p) / w) - 2 * exp ((-(p - p)) / w)) = -q := by
  norm_num

/-- The derivative of the Morse energy with respect to the distance r vanishes at r = p. -/
theorem morse_slope_zero_at_equilibrium_distance (q p w : ℝ) (hq : 0 < q) (hp : 0 < p) (hw : 0 < w) :
    deriv (fun r ↦ q * (exp ((-2) * (r - p) / w) - 2 * exp ((-(r - p)) / w))) p = 0 := by
  have hder : HasDerivAt (fun r ↦ q * (exp ((-2) * (r - p) / w) - 2 * exp ((-(r - p)) / w))) _ p :=
    (((((hasDerivAt_id' _).sub_const p).const_mul (-2)).div_const w).exp.fun_sub ((((hasDerivAt_id' _).sub_const p).fun_neg.div_const w).exp.const_mul 2)).const_mul q
  rw [hder.deriv]
  ring

/-- If four bond orders add up to one, the binding energy in units of q equals 7/4 minus the sum of their squared deviations from 1/4. -/
theorem fourfold_binding_energy_eq_seven_quarters_sub_squared_deviations (x1 x2 x3 x4 : ℝ) (ex4 : x4 = 1 - x1 - x2 - x3) :
    2 * x1 - x1 ^ 2 + 2 * x2 - x2 ^ 2 + 2 * x3 - x3 ^ 2 + 2 * x4 - x4 ^ 2 = 7 / 4 - (x1 - 1 / 4) ^ 2 - (x2 - 1 / 4) ^ 2 - (x3 - 1 / 4) ^ 2 - (x4 - 1 / 4) ^ 2 := by
  subst ex4
  ring

/-- With a fifth neighbour of bond order y and the remainder shared equally among the other four, the binding energy in units of q differs from the value 7/4 for four equal bonds by gy − 7/4 = y(2 − 5y)/4. -/
theorem binding_energy_change_from_fifth_neighbour (y gy : ℝ) (egy : gy = 2 - (1 - y) ^ 2 / 4 - y ^ 2) :
    gy - 7 / 4 = y * (2 - 5 * y) / 4 := by
  subst egy
  ring

end BondOrderConservationForAnAtom
